import Mathlib

/-!
# Elastic volume change and energy of a compressed coating that feeds a whisker

A zinc coating, isotropic and linearly elastic, is bonded to rigid steel and has a traction-free top. Its in-plane strain, relative to stress-free lengths, is −ep in every direction; its thickness strain is +kap·ep, with kap = 2·nu/(1 − nu) and nu Poisson's ratio.

A disc of this coating, with radius bw and initial compressed thickness hf, feeds a stress-free cylindrical whisker of radius aw. No material crosses the rim. During relief the compressive strain has the uniform magnitude xr, and the whisker length is 2·(ep − xr)·hf·(bw/aw)² to first order in strain. Mb is Young's modulus divided by 1 − nu, and gs is the constant surface energy per area. U is the leading-order sum of the disc's elastic energy and the surface energy of the whisker's side wall.
-/

open Real

namespace ElasticVolumeChangeAndEnergyOf

/-- The ratio of the coating's stress-free volume to its compressed volume has the derivative 2 − kap with respect to the strain magnitude ep at ep = 0. -/
theorem deriv_stress_free_volume_ratio_at_zero_strain (kap : ℝ) (hkap : 0 < kap) (hne : (1 - 0) ^ 2 * (1 + kap * 0) ≠ 0) :
    deriv (fun ep ↦ 1 / ((1 - ep) ^ 2 * (1 + kap * ep))) 0 = 2 - kap := by
  have hder : HasDerivAt (fun ep ↦ 1 / ((1 - ep) ^ 2 * (1 + kap * ep))) _ 0 :=
    (hasDerivAt_const _ 1).fun_div ((((hasDerivAt_id' _).const_sub 1).fun_pow 2).fun_mul (((hasDerivAt_id' _).const_mul kap).const_add 1)) (by positivity)
  rw [hder.deriv]
  ring

/-- With kap = 2·nu/(1 − nu), the coefficient 2 − kap equals 2·(1 − 2·nu)/(1 − nu). -/
theorem volume_change_coefficient_in_terms_of_poisson_ratio (nu : ℝ) (hnu : 0 < nu) (hne : 1 - nu ≠ 0) :
    2 - 2 * nu / (1 - nu) = 2 * (1 - 2 * nu) / (1 - nu) := by
  field_simp
  ring

/-- The energy U at the strain magnitude xr minus the energy at the strain magnitude 2·gs/(aw·Mb) equals π·bw²·hf·Mb times the square of the difference between these two strain magnitudes. -/
theorem energy_difference_eq_square_of_strain_difference (ep hf aw bw xr gs Mb U : ℝ) (hep : 0 < ep) (hhf : 0 < hf) (haw : 0 < aw) (hbw : 0 < bw)
    (hxr : 0 < xr) (hgs : 0 < gs) (hMb : 0 < Mb)
    (eU : U = π * bw ^ 2 * hf * Mb * xr ^ 2 + 2 * π * aw * gs * 2 * (ep - xr) * hf * (bw / aw) ^ 2) :
    U - (π * bw ^ 2 * hf * Mb * (2 * gs / (aw * Mb)) ^ 2 + 2 * π * aw * gs * 2 * (ep - 2 * gs / (aw * Mb)) * hf * (bw / aw) ^ 2) = π * bw ^ 2 * hf * Mb * (xr - 2 * gs / (aw * Mb)) ^ 2 := by
  subst eU
  field_simp
  ring

end ElasticVolumeChangeAndEnergyOf
